import Mathlib

/-!
# Volume misfits of silicide growth

A metal Me and silicon react to form a silicide, Me + n Si → MeSiₙ. The silicide is stoichiometric and free of pores, and all volumes are those of stress-free solids at one common temperature. VM is the volume per metal atom, VS the volume per silicon atom and VP the volume per formula unit of silicide. A misfit is the volume of the silicide divided by the volume that its reference region filled before the reaction, minus 1. The region is pure silicon if metal moves (misfit tM = VP/(n·VS) − 1), pure metal if silicon moves (tS = VP/VM − 1), and holds both reactants for the closed couple (tC = VP/(VM + n·VS) − 1).
-/

open Real

namespace VolumeMisfitsOfSilicideGrowth

/-- The reciprocals of 1 + misfit for metal motion and for silicon motion add up to the reciprocal of 1 + misfit for the closed couple. -/
theorem reciprocal_sum_of_misfits (VM VS VP n tC tM tS : ℝ) (hVM : 0 < VM) (hVS : 0 < VS) (hVP : 0 < VP) (hn : 0 < n)
    (hne : 1 + tM ≠ 0) (hne1 : 1 + tS ≠ 0) (hne2 : 1 + tC ≠ 0)
    (etC : tC = VP / (VM + n * VS) - 1) (etM : tM = VP / (n * VS) - 1)
    (etS : tS = VP / VM - 1) :
    1 / (1 + tM) + 1 / (1 + tS) = 1 / (1 + tC) := by
  subst etS etM etC
  field_simp
  ring

/-- When metal moves, the volume change at the silicon side minus the metal volume removed equals the total volume change of the reaction, per formula unit of silicide. -/
theorem volume_balance_for_metal_motion (VM VS VP n tM : ℝ) (hVM : 0 < VM) (hVS : 0 < VS) (hVP : 0 < VP) (hn : 0 < n)
    (etM : tM = VP / (n * VS) - 1) :
    n * VS * tM - VM = VP - VM - n * VS := by
  subst etM
  field_simp
  ring

/-- When silicon moves, the volume change at the metal side minus the silicon volume removed equals the total volume change of the reaction, per formula unit of silicide. -/
theorem volume_balance_for_silicon_motion (VM VS VP n tS : ℝ) (hVM : 0 < VM) (hVS : 0 < VS) (hVP : 0 < VP) (hn : 0 < n)
    (etS : tS = VP / VM - 1) :
    VM * tS - n * VS = VP - VM - n * VS := by
  subst etS
  field_simp

end VolumeMisfitsOfSilicideGrowth
